import Mathlib

/-!
# Poisson growth without interlayer transport: a linear width law and the mean height

Si is deposited on a large, flat Si(001) surface. Atoms arrive at random under uniform flux, none desorbs, there are no overhangs or buried vacancies, and no atom crosses a step. After a dose of T monolayers, the local height, in layers, is Poisson distributed with generating function G(z) = exp(T(z − 1)), and its mean is G′(1). Because heights are whole numbers with mean T, their rms width W, in layers, obeys W² ≥ T(1 − T). The model gives W = √T; a linear law is a wrong guess, compared here with this bound.

In the first theorem, y is the prefactor of the trial law W = yT, and z is the dose in units of 1/(1 + y²) monolayers, so T = z/(1 + y²). In the second, x is the dose T and z is the variable of the generating function.
-/

open Real

namespace PoissonGrowthWithoutInterlayerTransportA

/-- For the trial law W = yT with y > 0, at the dose T = z/(1 + y²) with z > 0, the squared width minus the lower bound T(1 − T) equals z(z − 1)/(1 + y²). -/
theorem linear_law_squared_width_minus_lower_bound (y z : ℝ) (hy : 0 < y) (hz : 0 < z) :
    y ^ 2 * (z / (1 + y ^ 2)) ^ 2 - z / (1 + y ^ 2) * (1 - z / (1 + y ^ 2)) = z * (z - 1) / (1 + y ^ 2) := by
  field_simp
  ring

/-- For a dose x > 0, the derivative of the height generating function exp(x(z − 1)) with respect to z at z = 1, which represents the mean height, equals x. -/
theorem height_generating_function_deriv_at_one_eq_dose (x : ℝ) (hx : 0 < x) :
    deriv (fun z ↦ exp (x * (z - 1))) 1 = x := by
  have hder : HasDerivAt (fun z ↦ exp (x * (z - 1))) _ 1 :=
    (((hasDerivAt_id' _).sub_const 1).const_mul x).exp
  rw [hder.deriv]
  norm_num

end PoissonGrowthWithoutInterlayerTransportA
